import Mathlib

/-!
# Lattice-matched InAlN on GaN with a bowing lattice constant

An InₓAl₁₋ₓN layer on a relaxed c-plane GaN template is free of in-plane misfit strain when its unstrained in-plane lattice constant equals that of the template. The alloy constant is taken as x·p + (1 − x)·q − bo·x·(1 − x), where x is the indium fraction on the group-III sites, p, q and g are the in-plane lattice constants of InN, AlN and GaN at one temperature, and bo is the bowing parameter, a length. The differences are span = p − q and mis = g − q, with 0 < mis < span. Xs is the matched indium fraction in closed form, and Ss = √((span − bo)² + 4·bo·mis) is the derivative of the alloy constant with respect to x at the match. ds is the bowing parameter inferred from the indium fraction x of a strain-free layer.
-/

open Real

namespace LatticeMatchedInalnOnGanWith

/-- The difference between the lattice constants of the unstrained alloy and the GaN template is a quadratic polynomial in the indium fraction, with the bowing parameter as its leading coefficient. -/
theorem lattice_mismatch_eq_quadratic_in_indium_fraction (x bo p q g : ℝ) (hx : 0 < x) (hbo : 0 < bo) (hp : 0 < p) (hq : 0 < q) (hg : 0 < g) :
    x * p + (1 - x) * q - bo * x * (1 - x) - g = bo * x ^ 2 + (p - q - bo) * x - (g - q) := by
  ring

/-- For positive bowing, the derivative of the matched indium fraction with respect to the GaN–AlN lattice constant difference, at fixed InN–AlN difference and bowing, is 1/Ss. -/
theorem deriv_matched_fraction_wrt_template_offset (span mis bo Ss : ℝ) (hspan : 0 < span) (hmis : 0 < mis) (hbo : 0 < bo) (hne : Ss ≠ 0)
    (eSs : Ss = √((span - bo) ^ 2 + 4 * bo * mis)) :
    deriv (fun mis ↦ (√((span - bo) ^ 2 + 4 * bo * mis) - (span - bo)) / (2 * bo)) mis = 1 / Ss := by
  subst eSs
  have hder : HasDerivAt (fun mis ↦ (√((span - bo) ^ 2 + 4 * bo * mis) - (span - bo)) / (2 * bo)) _ mis :=
    (((((hasDerivAt_id' _).const_mul (4 * bo)).const_add ((span - bo) ^ 2)).sqrt (by positivity)).sub_const (span - bo)).div_const (2 * bo)
  rw [hder.deriv]
  field_simp
  ring

/-- For positive bowing, the derivative of the matched indium fraction with respect to the InN–AlN lattice constant difference, at fixed GaN–AlN difference and bowing, is −Xs/Ss. -/
theorem deriv_matched_fraction_wrt_binary_span (span mis bo Ss Xs : ℝ) (hspan : 0 < span) (hmis : 0 < mis) (hbo : 0 < bo) (hne : Ss ≠ 0)
    (eSs : Ss = √((span - bo) ^ 2 + 4 * bo * mis)) (eXs : Xs = (Ss - (span - bo)) / (2 * bo)) :
    deriv (fun span ↦ (√((span - bo) ^ 2 + 4 * bo * mis) - (span - bo)) / (2 * bo)) span = (-Xs) / Ss := by
  subst eXs eSs
  have hder : HasDerivAt (fun span ↦ (√((span - bo) ^ 2 + 4 * bo * mis) - (span - bo)) / (2 * bo)) _ span :=
    ((((((hasDerivAt_id' _).sub_const bo).fun_pow 2).add_const (4 * bo * mis)).sqrt (by positivity)).fun_sub ((hasDerivAt_id' _).sub_const bo)).div_const (2 * bo)
  rw [hder.deriv]
  field_simp
  ring

/-- For positive bowing, the derivative of the matched indium fraction with respect to the bowing parameter, at fixed lattice constant differences, is Xs·(1 − Xs)/Ss. -/
theorem deriv_matched_fraction_wrt_bowing (span mis bo Ss Xs : ℝ) (hspan : 0 < span) (hmis : 0 < mis) (hbo : 0 < bo) (hne : Ss ≠ 0)
    (eSs : Ss = √((span - bo) ^ 2 + 4 * bo * mis)) (eXs : Xs = (Ss - (span - bo)) / (2 * bo)) :
    deriv (fun bo ↦ (√((span - bo) ^ 2 + 4 * bo * mis) - (span - bo)) / (2 * bo)) bo = Xs * (1 - Xs) / Ss := by
  subst eXs eSs
  have hder : HasDerivAt (fun bo ↦ (√((span - bo) ^ 2 + 4 * bo * mis) - (span - bo)) / (2 * bo)) _ bo :=
    ((((((hasDerivAt_id' _).const_sub span).fun_pow 2).fun_add (((hasDerivAt_id' _).const_mul 4).mul_const mis)).sqrt (by positivity)).fun_sub ((hasDerivAt_id' _).const_sub span)).fun_div ((hasDerivAt_id' _).const_mul 2) (by positivity)
  rw [hder.deriv]
  grind

/-- The derivative of the inferred bowing parameter with respect to the indium fraction of the strain-free layer, at fixed lattice constant differences, is (span − ds·(1 − 2x))/(x·(1 − x)). -/
theorem deriv_inferred_bowing_wrt_indium_fraction (x span mis ds : ℝ) (hx : 0 < x) (hspan : 0 < span) (hmis : 0 < mis)
    (hne : x * (1 - x) ≠ 0) (eds : ds = (span * x - mis) / (x * (1 - x))) :
    deriv (fun x ↦ (span * x - mis) / (x * (1 - x))) x = (span - ds * (1 - 2 * x)) / (x * (1 - x)) := by
  subst eds
  have hder : HasDerivAt (fun x ↦ (span * x - mis) / (x * (1 - x))) _ x :=
    (((hasDerivAt_id' _).const_mul span).sub_const mis).fun_div ((hasDerivAt_id' _).fun_mul ((hasDerivAt_id' _).const_sub 1)) hne
  rw [hder.deriv]
  grind

end LatticeMatchedInalnOnGanWith
